import Mathlib

/-!
# Jahn–Teller distortion against Hund exchange in a model silicon vacancy

A silicon vacancy is modelled as electrons in real orbitals x, y, z with occupations nx, ny, nz, coupled with strength gs to classical tetragonal distortions qa, qb of elastic energy Ks·(qa² + qb²)/2. The orbital energies are −u for z and (u ∓ √3·gs·qb)/2 for x, y, where u = gs·qa + dd and dd is the shift caused by uniaxial stress along z, positive in compression. Repulsion is Us within an orbital and Us − 2·jj between orbitals; each parallel-spin pair adds the exchange energy −jj.

The relaxed (energy-minimising) distortions are qas, qbs, and Erel is the orbital plus elastic energy there. Exz, Ezz, Exx, Exy, Exyz, Exxy, Exyzz, Exxyy denote this relaxed energy for the determinants whose occupied orbitals the letters list (Exxy: x²y). Total energies add the electron interaction. E_JT = gs²/(2·Ks) is the Jahn–Teller energy.
-/

open Real

namespace JahnTellerDistortionAgainstHundExchange

/-- For positive occupations, the derivative of the orbital plus elastic energy with respect to qa is Ks·(qa − qas), where qas = gs·(nz − (nx + ny)/2)/Ks. -/
theorem energy_derivative_in_qa (nx ny nz gs Ks qa qb dd qas : ℝ) (hnx : 0 < nx) (hny : 0 < ny) (hnz : 0 < nz)
    (hgs : 0 < gs) (hKs : 0 < Ks) (eqas : qas = gs * (nz - (nx + ny) / 2) / Ks) :
    deriv (fun qa ↦ (-nz) * (gs * qa + dd) + nx * (gs * qa + dd - √3 * gs * qb) / 2 + ny * (gs * qa + dd + √3 * gs * qb) / 2 + Ks * (qa ^ 2 + qb ^ 2) / 2) qa = Ks * (qa - qas) := by
  subst eqas
  have hder : HasDerivAt (fun qa ↦ (-nz) * (gs * qa + dd) + nx * (gs * qa + dd - √3 * gs * qb) / 2 + ny * (gs * qa + dd + √3 * gs * qb) / 2 + Ks * (qa ^ 2 + qb ^ 2) / 2) _ qa :=
    ((((((hasDerivAt_id' _).const_mul gs).add_const dd).const_mul (-nz)).fun_add ((((((hasDerivAt_id' _).const_mul gs).add_const dd).sub_const (√3 * gs * qb)).const_mul nx).div_const 2)).fun_add ((((((hasDerivAt_id' _).const_mul gs).add_const dd).add_const (√3 * gs * qb)).const_mul ny).div_const 2)).fun_add (((((hasDerivAt_id' _).fun_pow 2).add_const (qb ^ 2)).const_mul Ks).div_const 2)
  rw [hder.deriv]
  field_simp
  ring

/-- For positive occupations, the derivative of the orbital plus elastic energy with respect to qb is Ks·(qb − qbs), where qbs = √3·gs·(nx − ny)/(2·Ks). -/
theorem energy_derivative_in_qb (nx ny nz gs Ks qa qb dd qbs : ℝ) (hnx : 0 < nx) (hny : 0 < ny) (hnz : 0 < nz)
    (hgs : 0 < gs) (hKs : 0 < Ks) (eqbs : qbs = √3 * gs * (nx - ny) / (2 * Ks)) :
    deriv (fun qb ↦ (-nz) * (gs * qa + dd) + nx * (gs * qa + dd - √3 * gs * qb) / 2 + ny * (gs * qa + dd + √3 * gs * qb) / 2 + Ks * (qa ^ 2 + qb ^ 2) / 2) qb = Ks * (qb - qbs) := by
  subst eqbs
  have hder : HasDerivAt (fun qb ↦ (-nz) * (gs * qa + dd) + nx * (gs * qa + dd - √3 * gs * qb) / 2 + ny * (gs * qa + dd + √3 * gs * qb) / 2 + Ks * (qa ^ 2 + qb ^ 2) / 2) _ qb :=
    (((((((hasDerivAt_id' _).const_mul (√3 * gs)).const_sub (gs * qa + dd)).const_mul nx).div_const 2).const_add ((-nz) * (gs * qa + dd))).fun_add (((((hasDerivAt_id' _).const_mul (√3 * gs)).const_add (gs * qa + dd)).const_mul ny).div_const 2)).fun_add (((((hasDerivAt_id' _).fun_pow 2).const_add (qa ^ 2)).const_mul Ks).div_const 2)
  rw [hder.deriv]
  field_simp
  ring

/-- For positive occupations, the orbital plus elastic energy at the distortions qas, qbs is −(E_JT/2)·[(nx − ny)² + (ny − nz)² + (nz − nx)²] − dd·(nz − (nx + ny)/2). -/
theorem relaxed_energy_in_terms_of_occupations (nx ny nz gs Ks dd qas qbs Erel : ℝ) (hnx : 0 < nx) (hny : 0 < ny) (hnz : 0 < nz)
    (hgs : 0 < gs) (hKs : 0 < Ks) (eqas : qas = gs * (nz - (nx + ny) / 2) / Ks)
    (eqbs : qbs = √3 * gs * (nx - ny) / (2 * Ks))
    (eErel : Erel = (-nz) * (gs * qas + dd) + nx * (gs * qas + dd - √3 * gs * qbs) / 2 + ny * (gs * qas + dd + √3 * gs * qbs) / 2 + Ks * (qas ^ 2 + qbs ^ 2) / 2) :
    Erel = (-gs ^ 2) / (2 * Ks) * ((nx - ny) ^ 2 + (ny - nz) ^ 2 + (nz - nx) ^ 2) / 2 - dd * (nz - (nx + ny) / 2) := by
  subst eErel eqbs eqas
  field_simp
  rw [Real.sq_sqrt (by positivity)]
  ring

/-- At zero stress, the relaxed three-electron high-spin determinant xyz has total energy 3·Us − 9·jj. -/
theorem three_electron_high_spin_energy (gs Ks jj Us Exyz : ℝ) (hgs : 0 < gs) (hKs : 0 < Ks) (hjj : 0 < jj) (hUs : 0 < Us)
    (eExyz : Exyz = (-1) * (gs * (gs * (1 - (1 + 1) / 2) / Ks) + 0) + 1 * (gs * (gs * (1 - (1 + 1) / 2) / Ks) + 0 - √3 * gs * (√3 * gs * (1 - 1) / (2 * Ks))) / 2 + 1 * (gs * (gs * (1 - (1 + 1) / 2) / Ks) + 0 + √3 * gs * (√3 * gs * (1 - 1) / (2 * Ks))) / 2 + Ks * ((gs * (1 - (1 + 1) / 2) / Ks) ^ 2 + (√3 * gs * (1 - 1) / (2 * Ks)) ^ 2) / 2) :
    3 * (Us - 2 * jj) - 3 * jj + Exyz = 3 * Us - 9 * jj := by
  subst eExyz
  ring

/-- At zero stress, the relaxed three-electron low-spin determinant x²y has total energy 3·Us − 5·jj − 3·E_JT. -/
theorem three_electron_low_spin_determinant_energy (gs Ks jj Us Exxy : ℝ) (hgs : 0 < gs) (hKs : 0 < Ks) (hjj : 0 < jj) (hUs : 0 < Us)
    (eExxy : Exxy = (-0) * (gs * (gs * (0 - (2 + 1) / 2) / Ks) + 0) + 2 * (gs * (gs * (0 - (2 + 1) / 2) / Ks) + 0 - √3 * gs * (√3 * gs * (2 - 1) / (2 * Ks))) / 2 + 1 * (gs * (gs * (0 - (2 + 1) / 2) / Ks) + 0 + √3 * gs * (√3 * gs * (2 - 1) / (2 * Ks))) / 2 + Ks * ((gs * (0 - (2 + 1) / 2) / Ks) ^ 2 + (√3 * gs * (2 - 1) / (2 * Ks)) ^ 2) / 2) :
    Us + 2 * (Us - 2 * jj) - jj + Exxy = 3 * Us - 5 * jj - 3 * gs ^ 2 / (2 * Ks) := by
  subst eExxy
  field_simp
  rw [Real.sq_sqrt (by positivity)]
  ring

/-- At zero stress, the relaxed four-electron high-spin determinant xyz² has total energy 6·Us − 13·jj − E_JT. -/
theorem four_electron_high_spin_energy (gs Ks jj Us Exyzz : ℝ) (hgs : 0 < gs) (hKs : 0 < Ks) (hjj : 0 < jj) (hUs : 0 < Us)
    (eExyzz : Exyzz = (-2) * (gs * (gs * (2 - (1 + 1) / 2) / Ks) + 0) + 1 * (gs * (gs * (2 - (1 + 1) / 2) / Ks) + 0 - √3 * gs * (√3 * gs * (1 - 1) / (2 * Ks))) / 2 + 1 * (gs * (gs * (2 - (1 + 1) / 2) / Ks) + 0 + √3 * gs * (√3 * gs * (1 - 1) / (2 * Ks))) / 2 + Ks * ((gs * (2 - (1 + 1) / 2) / Ks) ^ 2 + (√3 * gs * (1 - 1) / (2 * Ks)) ^ 2) / 2) :
    Us + 5 * (Us - 2 * jj) - 3 * jj + Exyzz = 6 * Us - 13 * jj - gs ^ 2 / (2 * Ks) := by
  subst eExyzz
  field_simp
  ring

/-- At zero stress, the relaxed four-electron low-spin determinant x²y² has total energy 6·Us − 10·jj − 4·E_JT. -/
theorem four_electron_low_spin_determinant_energy (gs Ks jj Us Exxyy : ℝ) (hgs : 0 < gs) (hKs : 0 < Ks) (hjj : 0 < jj) (hUs : 0 < Us)
    (eExxyy : Exxyy = (-0) * (gs * (gs * (0 - (2 + 2) / 2) / Ks) + 0) + 2 * (gs * (gs * (0 - (2 + 2) / 2) / Ks) + 0 - √3 * gs * (√3 * gs * (2 - 2) / (2 * Ks))) / 2 + 2 * (gs * (gs * (0 - (2 + 2) / 2) / Ks) + 0 + √3 * gs * (√3 * gs * (2 - 2) / (2 * Ks))) / 2 + Ks * ((gs * (0 - (2 + 2) / 2) / Ks) ^ 2 + (√3 * gs * (2 - 2) / (2 * Ks)) ^ 2) / 2) :
    2 * Us + 4 * (Us - 2 * jj) - 2 * jj + Exxyy = 6 * Us - 10 * jj - 4 * gs ^ 2 / (2 * Ks) := by
  subst eExxyy
  field_simp
  ring

/-- For two electrons, the total energy of the triplet determinant xz minus that of the singlet determinant z², each at its own relaxed distortion, is 3·(E_JT − jj) + 3·dd/2. -/
theorem triplet_xz_minus_singlet_zz_linear_in_stress (gs Ks jj Us dd Exz Ezz : ℝ) (hgs : 0 < gs) (hKs : 0 < Ks) (hjj : 0 < jj) (hUs : 0 < Us)
    (eExz : Exz = (-1) * (gs * (gs * (1 - (1 + 0) / 2) / Ks) + dd) + 1 * (gs * (gs * (1 - (1 + 0) / 2) / Ks) + dd - √3 * gs * (√3 * gs * (1 - 0) / (2 * Ks))) / 2 + 0 * (gs * (gs * (1 - (1 + 0) / 2) / Ks) + dd + √3 * gs * (√3 * gs * (1 - 0) / (2 * Ks))) / 2 + Ks * ((gs * (1 - (1 + 0) / 2) / Ks) ^ 2 + (√3 * gs * (1 - 0) / (2 * Ks)) ^ 2) / 2)
    (eEzz : Ezz = (-2) * (gs * (gs * (2 - (0 + 0) / 2) / Ks) + dd) + 0 * (gs * (gs * (2 - (0 + 0) / 2) / Ks) + dd - √3 * gs * (√3 * gs * (0 - 0) / (2 * Ks))) / 2 + 0 * (gs * (gs * (2 - (0 + 0) / 2) / Ks) + dd + √3 * gs * (√3 * gs * (0 - 0) / (2 * Ks))) / 2 + Ks * ((gs * (2 - (0 + 0) / 2) / Ks) ^ 2 + (√3 * gs * (0 - 0) / (2 * Ks)) ^ 2) / 2) :
    Us - 2 * jj - jj + Exz - (Us + Ezz) = 3 * (gs ^ 2 / (2 * Ks) - jj) + 3 * dd / 2 := by
  subst eEzz eExz
  field_simp
  rw [Real.sq_sqrt (by positivity)]
  ring

/-- For two electrons, the total energy of the triplet determinant xy minus that of the singlet determinant x², each at its own relaxed distortion, is 3·(E_JT − jj), whatever the stress shift dd. -/
theorem triplet_xy_minus_singlet_xx_independent_of_stress (gs Ks jj Us dd Exx Exy : ℝ) (hgs : 0 < gs) (hKs : 0 < Ks) (hjj : 0 < jj) (hUs : 0 < Us)
    (eExx : Exx = (-0) * (gs * (gs * (0 - (2 + 0) / 2) / Ks) + dd) + 2 * (gs * (gs * (0 - (2 + 0) / 2) / Ks) + dd - √3 * gs * (√3 * gs * (2 - 0) / (2 * Ks))) / 2 + 0 * (gs * (gs * (0 - (2 + 0) / 2) / Ks) + dd + √3 * gs * (√3 * gs * (2 - 0) / (2 * Ks))) / 2 + Ks * ((gs * (0 - (2 + 0) / 2) / Ks) ^ 2 + (√3 * gs * (2 - 0) / (2 * Ks)) ^ 2) / 2)
    (eExy : Exy = (-0) * (gs * (gs * (0 - (1 + 1) / 2) / Ks) + dd) + 1 * (gs * (gs * (0 - (1 + 1) / 2) / Ks) + dd - √3 * gs * (√3 * gs * (1 - 1) / (2 * Ks))) / 2 + 1 * (gs * (gs * (0 - (1 + 1) / 2) / Ks) + dd + √3 * gs * (√3 * gs * (1 - 1) / (2 * Ks))) / 2 + Ks * ((gs * (0 - (1 + 1) / 2) / Ks) ^ 2 + (√3 * gs * (1 - 1) / (2 * Ks)) ^ 2) / 2) :
    Us - 2 * jj - jj + Exy - (Us + Exx) = 3 * (gs ^ 2 / (2 * Ks) - jj) := by
  subst eExy eExx
  field_simp
  rw [Real.sq_sqrt (by positivity)]
  ring

end JahnTellerDistortionAgainstHundExchange
